import Mathlib

/-!
# Mixing terms and composition change of an oxidising AlGaAs alloy

The alloy AlₓGa₁₋ₓAs is a uniform mixture of nA moles of AlAs and nB moles of GaAs, both positive, with total amount n = nA + nB and AlAs mole fraction x = nA/n. It is modelled as a regular solution with the Gibbs energy of mixing

G_mix = RT·[nA·ln(nA/n) + nB·ln(nB/n)] + Ω·nA·nB/n,

where R is the gas constant, T the absolute temperature and Ω the interaction parameter. The first term is the ideal mixing term and the second is the interaction term. The derivative of G_mix with respect to nA is the chemical potential of AlAs relative to pure AlAs.

Water oxidises the alloy by 2 AlAs + 3 H₂O → Al₂O₃ + 3 H₂ + ½ As₄. Each mole of reaction lowers nA by two moles and leaves nB unchanged. The derivatives are taken with respect to nA at fixed nB, and log is the natural logarithm.
-/

open Real

namespace MixingTermsAndCompositionChangeOf

/-- The derivative of the ideal mixing term, in units of RT, with respect to the amount of AlAs at fixed amount of GaAs is ln x. -/
theorem ideal_mixing_term_deriv_eq_log_mole_fraction (nA nB : ℝ) (hnA : 0 < nA) (hnB : 0 < nB) :
    deriv (fun nA ↦ nA * log (nA / (nA + nB)) + nB * log (nB / (nA + nB))) nA = log (nA / (nA + nB)) := by
  have hder : HasDerivAt (fun nA ↦ nA * log (nA / (nA + nB)) + nB * log (nB / (nA + nB))) _ nA :=
    ((hasDerivAt_id' _).fun_mul (((hasDerivAt_id' _).fun_div ((hasDerivAt_id' _).add_const nB) (by positivity)).log (by positivity))).fun_add ((((hasDerivAt_const _ nB).fun_div ((hasDerivAt_id' _).add_const nB) (by positivity)).log (by positivity)).const_mul nB)
  rw [hder.deriv]
  field_simp
  ring

/-- The derivative of nA·nB/n, the interaction term without its factor Ω, with respect to the amount of AlAs at fixed amount of GaAs is (1 − x)². -/
theorem interaction_term_deriv_eq_gaas_fraction_squared (nA nB : ℝ) (hnA : 0 < nA) (hnB : 0 < nB) :
    deriv (fun nA ↦ nA * nB / (nA + nB)) nA = (1 - nA / (nA + nB)) ^ 2 := by
  have hder : HasDerivAt (fun nA ↦ nA * nB / (nA + nB)) _ nA :=
    ((hasDerivAt_id' _).mul_const nB).fun_div ((hasDerivAt_id' _).add_const nB) (by positivity)
  rw [hder.deriv]
  field_simp
  ring

/-- The derivative of the AlAs mole fraction x with respect to nA at fixed nB, multiplied by −2, the change in nA per mole of reaction, equals −2(1 − x)/n. -/
theorem mole_fraction_rate_of_change_on_oxidation (nA nB : ℝ) (hnA : 0 < nA) (hnB : 0 < nB) :
    (-2) * deriv (fun nA ↦ nA / (nA + nB)) nA = (-2) * (1 - nA / (nA + nB)) / (nA + nB) := by
  have hder : HasDerivAt (fun nA ↦ nA / (nA + nB)) _ nA :=
    (hasDerivAt_id' _).fun_div ((hasDerivAt_id' _).add_const nB) (by positivity)
  rw [hder.deriv]
  field_simp

end MixingTermsAndCompositionChangeOf
